import Mathlib

/-!
# Rate prefactor and free-particle cumulant corrections for the flux autocorrelation function

A particle of mass mm moves on a line with asymptotic wavenumber q and energy E = hb²q²/(2·mm), where hb is ħ. The rate constant times the reactant partition function per unit length equals ∫₀^∞ C(t) dt, where C is the flux autocorrelation function with the Boltzmann operator split equally between the fluxes. As a double wavenumber integral, C has prefactor hb²/(2π²mm²). Time integration supplies π·hb, the even and odd state weights supply q² times the transmission probability, and each wavenumber integral supplies 1/(dE/dq).

Cumulants are defined by ln[C(t)/C(0)] = −c₂t²/2 + c₄t⁴/24 − c₆t⁶/720 + ⋯. They give the estimate C(0)√(π/(2c₂))·[1 + c₄/(8c₂²) + (35c₄²/(384c₂⁴) − c₆/(48c₂³)) + ⋯] of the integral. For a free particle, C(t)/C(0) = (1 + t²/tau²)^(−3/2), with tau = βħ/2 and β = 1/(k_B T). Its cumulants c₂, c₄, c₆ are c2f, c4f, c6f, whose values are taken as hypotheses.
-/

open Real

namespace RatePrefactorAndFreeParticleCumulant

/-- For positive q, ħ and mass m, with E = ħ²q²/(2m), the prefactor ħ²/(2π²m²) multiplied by πħq² and divided by (dE/dq)² equals 1/(2πħ). -/
theorem rate_prefactors_combine_to_inverse_planck_constant (q hb mm : ℝ) (hq : 0 < q) (hhb : 0 < hb) (hmm : 0 < mm)
    (hne : (deriv (fun q ↦ hb ^ 2 * q ^ 2 / (2 * mm)) q) ^ 2 ≠ 0) :
    hb ^ 2 / (2 * π ^ 2 * mm ^ 2) * π * hb * q ^ 2 / (deriv (fun q ↦ hb ^ 2 * q ^ 2 / (2 * mm)) q) ^ 2 = 1 / (2 * π * hb) := by
  have hder : HasDerivAt (fun q ↦ hb ^ 2 * q ^ 2 / (2 * mm)) _ q :=
    (((hasDerivAt_id' _).fun_pow 2).const_mul (hb ^ 2)).div_const (2 * mm)
  rw [hder.deriv]
  field_simp
  ring

/-- With the free-particle values c₂ = 3/tau² and c₆ = 360/tau⁶, the standardized sixth cumulant c₆/c₂³ equals 40/3 for every tau > 0. -/
theorem free_particle_standardized_sixth_cumulant_eq_forty_thirds (tau c2f c6f : ℝ) (htau : 0 < tau) (ec2f : c2f = 3 / tau ^ 2)
    (ec6f : c6f = 360 / tau ^ 6) :
    c6f / c2f ^ 3 = 40 / 3 := by
  subst ec6f ec2f
  field_simp
  ring

/-- With the free-particle values c₂ = 3/tau² and c₄ = 18/tau⁴, the first correction term of the rate estimate, c₄/(8c₂²), equals 1/4 for every tau > 0. -/
theorem free_particle_first_correction_eq_one_quarter (tau c2f c4f : ℝ) (htau : 0 < tau) (ec2f : c2f = 3 / tau ^ 2) (ec4f : c4f = 18 / tau ^ 4) :
    c4f / (8 * c2f ^ 2) = 1 / 4 := by
  subst ec4f ec2f
  field_simp
  ring

/-- With the free-particle values c₂ = 3/tau², c₄ = 18/tau⁴ and c₆ = 360/tau⁶, the second correction term of the rate estimate, 35c₄²/(384c₂⁴) − c₆/(48c₂³), equals 25/288 for every tau > 0. -/
theorem free_particle_second_correction_eq_25_div_288 (tau c2f c4f c6f : ℝ) (htau : 0 < tau) (ec2f : c2f = 3 / tau ^ 2)
    (ec4f : c4f = 18 / tau ^ 4) (ec6f : c6f = 360 / tau ^ 6) :
    35 * c4f ^ 2 / (384 * c2f ^ 4) - c6f / (48 * c2f ^ 3) = 25 / 288 := by
  subst ec6f ec4f ec2f
  field_simp
  ring

end RatePrefactorAndFreeParticleCumulant
